import Mathlib

/-!
# Dead layer and bulk permittivity in a TiN/TiON/ZrO₂/TiN capacitor

A planar capacitor has ideal electrodes and two linear, lossless insulators in series: a TiON dead layer (thickness ds, relative permittivity eds) and ZrO₂ (relative permittivity ebs). For capacitance per area c and total thickness t, the model gives the length y = ε₀/c = (t−ds)/ebs + ds/eds. For fixed ds, y against t is a line with slope 1/ebs and y-intercept bs = ds(1/eds−1/ebs), its value at t = 0.

The symbol ts is the ZrO₂ thickness t−ds in the two theorems that divide a thickness by y, and the total thickness t elsewhere. For a growing dead layer of thickness d0s + ks·ts, d0s is the constant part and ks the growth per unit total thickness. In the logarithmic derivative, ks is instead the slope 1/ebs. All variables are assumed positive.
-/

open Real

namespace DeadLayerAndBulkPermittivityIn

/-- For ZrO₂ thickness ts and total thickness t = ts + ds, the apparent permittivity t/y equals ebs·t/(t + t*), where t* = ds(ebs/eds − 1). -/
theorem apparent_permittivity_with_thickness_offset (ts ds ebs eds : ℝ) (hts : 0 < ts) (hds : 0 < ds) (hebs : 0 < ebs) (heds : 0 < eds)
    (hne : ts + ds + ds * (ebs / eds - 1) ≠ 0) :
    (ts + ds) / (ts / ebs + ds / eds) = ebs * (ts + ds) / (ts + ds + ds * (ebs / eds - 1)) := by
  grind

/-- If the dead layer has thickness d0s + ks·ts, the derivative of y with respect to the total thickness ts is 1/ebs + ks(1/eds − 1/ebs). -/
theorem slope_with_linearly_growing_dead_layer (ts ebs eds ks d0s : ℝ) (hts : 0 < ts) (hebs : 0 < ebs) (heds : 0 < eds) (hks : 0 < ks)
    (hd0s : 0 < d0s) :
    deriv (fun ts ↦ (ts - (d0s + ks * ts)) / ebs + (d0s + ks * ts) / eds) ts = 1 / ebs + ks * (1 / eds - 1 / ebs) := by
  have hder : HasDerivAt (fun ts ↦ (ts - (d0s + ks * ts)) / ebs + (d0s + ks * ts) / eds) _ ts :=
    (((hasDerivAt_id' _).fun_sub (((hasDerivAt_id' _).const_mul ks).const_add d0s)).div_const ebs).fun_add ((((hasDerivAt_id' _).const_mul ks).const_add d0s).div_const eds)
  rw [hder.deriv]
  ring

/-- For any positive trial thickness ds, choosing the dead-layer permittivity by 1/eds = 1/ebs + bs/ds gives the same value y = ts/ebs + bs at total thickness ts. -/
theorem trial_dead_layer_thickness_gives_same_line (ts ds ebs bs : ℝ) (hts : 0 < ts) (hds : 0 < ds) (hebs : 0 < ebs) (hbs : 0 < bs) :
    ts / ebs + ds * (1 / (1 / (1 / ebs + bs / ds)) - 1 / ebs) = ts / ebs + bs := by
  field_simp
  ring

/-- Adding ds/ebs to ds(1/eds − 1/ebs), the value of the line y at zero total thickness, gives ds/eds, its value at zero ZrO₂ thickness. -/
theorem y_intercept_for_plot_against_zirconia_thickness (ds ebs eds : ℝ) (hds : 0 < ds) (hebs : 0 < ebs) (heds : 0 < eds) :
    ds * (1 / eds - 1 / ebs) + ds / ebs = ds / eds := by
  ring

/-- For a stack of total thickness ts + ds, the ZrO₂ thickness ts alone divided by y equals ebs·ts/(ts + ds·ebs/eds). -/
theorem zirconia_thickness_divided_by_y (ts ds ebs eds : ℝ) (hts : 0 < ts) (hds : 0 < ds) (hebs : 0 < ebs) (heds : 0 < eds)
    (hne : (ts + ds - ds) / ebs + ds / eds ≠ 0) :
    ts / ((ts + ds - ds) / ebs + ds / eds) = ebs * ts / (ts + ds * ebs / eds) := by
  grind

/-- For a line of fixed slope ks and y-intercept bs, the logarithm of the inferred dead-layer permittivity ds/(ks·ds + bs) has derivative bs/(ds(ks·ds + bs)) with respect to the dead-layer thickness ds. -/
theorem log_derivative_of_inferred_dead_layer_permittivity (ds bs ks : ℝ) (hds : 0 < ds) (hbs : 0 < bs) (hks : 0 < ks) :
    deriv (fun ds ↦ log (ds / (ks * ds + bs))) ds = bs / (ds * (ks * ds + bs)) := by
  have hder : HasDerivAt (fun ds ↦ log (ds / (ks * ds + bs))) _ ds :=
    ((hasDerivAt_id' _).fun_div (((hasDerivAt_id' _).const_mul ks).add_const bs) (by positivity)).log (by positivity)
  rw [hder.deriv]
  field_simp
  ring

end DeadLayerAndBulkPermittivityIn
